import Mathlib

/-!
# Two steps towards the resistivity of a metal–semiconductor contact: Fermi function slope and mean reciprocal transmission

Non-interacting electrons cross a planar junction between an n-type semiconductor and a metal elastically and coherently. Each side joins a reservoir with a Fermi distribution at temperature Θ. A small voltage V separates the reservoirs' electrochemical potentials by qV, with q the elementary charge. The current is taken to first order in V, and the semiconductor modes conduct in parallel, each with its own transmission.

In the first theorem, x = (E − μ)/(k_BΘ) is the electron energy E measured from the equilibrium electrochemical potential μ in units of the thermal energy k_BΘ, and u is a shift of that potential in the same units. The occupation is 1/(1 + exp(x − u)). In the second, T0 is the mean transmission of the modes: half of them transmit T0 + d0 and half T0 − d0.
-/

open Real

namespace TwoStepsTowardsTheResistivityOf

/-- For an energy above the electrochemical potential (x > 0), the derivative of the Fermi occupation with respect to the potential shift u, at u = 0, equals minus the derivative of the equilibrium Fermi function with respect to the reduced energy x. -/
theorem fermi_potential_derivative_eq_neg_energy_derivative (x : ℝ) (hx : 0 < x) :
    deriv (fun u ↦ 1 / (1 + exp (x - u))) 0 = -deriv (fun x ↦ 1 / (1 + exp x)) x := by
  have hder1 : HasDerivAt (fun u ↦ 1 / (1 + exp (x - u))) _ 0 :=
    (hasDerivAt_const _ 1).fun_div (((hasDerivAt_id' _).const_sub x).exp.const_add 1) (by positivity)
  have hder2 : HasDerivAt (fun x ↦ 1 / (1 + exp x)) _ x :=
    (hasDerivAt_const _ 1).fun_div ((hasDerivAt_id' _).exp.const_add 1) (by positivity)
  rw [hder1.deriv, hder2.deriv]
  ring

/-- For positive T0 and d0 with T0 ≠ d0, the mean of the reciprocals of the transmissions T0 + d0 and T0 − d0 equals T0/(T0² − d0²). -/
theorem mean_reciprocal_of_two_transmissions (T0 d0 : ℝ) (hT0 : 0 < T0) (hd0 : 0 < d0) (hne : T0 - d0 ≠ 0)
    (hne1 : T0 ^ 2 - d0 ^ 2 ≠ 0) :
    (1 / (T0 + d0) + 1 / (T0 - d0)) / 2 = T0 / (T0 ^ 2 - d0 ^ 2) := by
  field_simp
  ring

end TwoStepsTowardsTheResistivityOf
